import Mathlib

/-!
# Two algebraic steps in the Coulomb lattice sum over growing cubes

A neutral cell of point charges is repeated on a simple cubic lattice, and its Coulomb energy is summed over growing cubes of cells. Lengths are in units of the cell side, charges in units of e.

In the first theorem, s is the half-width of a cube: for a positive integer s, the lattice points with all coordinates between −s and s number (2s + 1)³. The size of the outermost layer enters the convergence bound for the multipole lattice sums.

The second theorem concerns the second-order term in the expansion of the energy of distant cells. The cell holds three charges q1, q2 and −(q1 + q2), with q1 and q2 positive. Here s, v and w are their respective coordinates along one axis, all taken positive, and q1·s + q2·v − (q1 + q2)·w is the cell's dipole component along that axis.
-/

open Real

namespace TwoAlgebraicStepsInTheCoulomb

/-- For positive s, (2s + 1)³ − (2s − 1)³ = 24s² + 2. For integer s, this is the number of lattice points in the cube of half-width s that lie outside the cube of half-width s − 1. -/
theorem cubic_layer_point_count (s : ℝ) (hs : 0 < s) :
    (2 * s + 1) ^ 3 - (2 * s - 1) ^ 3 = 24 * s ^ 2 + 2 := by
  ring

/-- For the neutral cell with charges q1, q2 and −(q1 + q2) at coordinates s, v and w, the sum over the three pairs of the charge product times the squared separation along the axis equals minus the square of the dipole component along that axis. -/
theorem three_charge_pair_sum_eq_neg_dipole_component_sq (s v w q1 q2 : ℝ) (hs : 0 < s) (hv : 0 < v) (hw : 0 < w) (hq1 : 0 < q1) (hq2 : 0 < q2) :
    q1 * q2 * (s - v) ^ 2 - q1 * (q1 + q2) * (s - w) ^ 2 - q2 * (q1 + q2) * (v - w) ^ 2 = -(q1 * s + q2 * v - (q1 + q2) * w) ^ 2 := by
  ring

end TwoAlgebraicStepsInTheCoulomb
